import Mathlib

/-!
# Green function and density of states of the Bethe lattice: two algebraic steps

Independent electrons hop on a Bethe lattice, an infinite ring-free network in which every site has zs neighbours. Each site carries one orthonormal orbital of zero energy, and every bond has the hopping element ts > 0. The band edges are ±W, with W = 2·ts·√(zs − 1).

The recursion method gives the on-site Green function G = 1/(xo − zs·ts²·g). Here xo is its energy argument, taken real and positive, and g is the end-site Green function of a semi-infinite chain with links ts·√(zs − 1). For xo > W, g = (xo − √(xo² − 4(zs − 1)ts²))/(2(zs − 1)ts²).

At an energy xb inside the band, the density of states per site and spin is zs·√(W² − xb²)/(2π(zs²·ts² − xb²)). For zs = 2 the lattice is the infinite chain. These expressions are taken as given.
-/

open Real

namespace GreenFunctionAndDensityOfStates

/-- For positive zs, ts and xo and nonzero denominators, the summed continued fraction for the Green function, 1/(xo − zs(xo − r)/(2(zs − 1))), equals 2(zs − 1)/((zs − 2)xo + zs·r), where r is the real square root √(xo² − 4(zs − 1)ts²). -/
theorem bethe_green_function_closed_form (zs ts xo : ℝ) (hzs : 0 < zs) (hts : 0 < ts) (hxo : 0 < xo)
    (hne : xo - zs * (xo - √(xo ^ 2 - 4 * (zs - 1) * ts ^ 2)) / (2 * (zs - 1)) ≠ 0)
    (hne1 : 2 * (zs - 1) ≠ 0)
    (hne2 : (zs - 2) * xo + zs * √(xo ^ 2 - 4 * (zs - 1) * ts ^ 2) ≠ 0) :
    1 / (xo - zs * (xo - √(xo ^ 2 - 4 * (zs - 1) * ts ^ 2)) / (2 * (zs - 1))) = 2 * (zs - 1) / ((zs - 2) * xo + zs * √(xo ^ 2 - 4 * (zs - 1) * ts ^ 2)) := by
  grind

/-- At a positive energy xb inside the band, the Bethe density-of-states expression for coordination 2 simplifies to that of the infinite chain, 1/(π√(4ts² − xb²)). -/
theorem bethe_density_at_coordination_two_eq_chain_density (ts xb : ℝ) (hts : 0 < ts) (hxb : 0 < xb) (hne : 2 * π * (4 * ts ^ 2 - xb ^ 2) ≠ 0)
    (hne1 : π * √(4 * ts ^ 2 - xb ^ 2) ≠ 0) :
    2 * √(4 * ts ^ 2 - xb ^ 2) / (2 * π * (4 * ts ^ 2 - xb ^ 2)) = 1 / (π * √(4 * ts ^ 2 - xb ^ 2)) := by
  grind

end GreenFunctionAndDensityOfStates
